import Mathlib

/-!
# Thermal noise on an equalised bitline pair

Two bitlines, treated as lumped classical nodes, each have capacitance a to ground and capacitance b between them. Equaliser and precharge switches are prescribed conductances that store no charge and carry independent Johnson–Nyquist noise. Units have kT = 1.

The differential voltage sees the capacitance cd = a/2 + b and the conductance G, the equaliser's plus half of one precharge switch's. Here G = g·exp(−t/tr), with initial value g, time t and release time tr. Lam is the relaxation exponent, the integral of G/cd from 0 to t. St is the variance of the differential voltage at time t, and s0 is its initial value.

In equilibrium the differential voltage has variance 1/cd = 2/(a + 2b). The average of the two line voltages is uncorrelated with it and has variance 1/(2a). The quantities a, b, g, cd, t, tr and s0 are positive.
-/

open Real

namespace ThermalNoiseOnAnEqualisedBitline

/-- The relaxation exponent g·tr·(1 − exp(−t/tr))/cd has time derivative G/cd, where G = g·exp(−t/tr) is the decaying conductance. -/
theorem relaxation_exponent_deriv_eq_conductance_div_capacitance (g cd t tr : ℝ) (hg : 0 < g) (hcd : 0 < cd) (ht : 0 < t) (htr : 0 < tr) :
    deriv (fun t ↦ g * tr * (1 - exp ((-t) / tr)) / cd) t = g * exp ((-t) / tr) / cd := by
  have hder : HasDerivAt (fun t ↦ g * tr * (1 - exp ((-t) / tr)) / cd) _ t :=
    ((((hasDerivAt_id' _).fun_neg.div_const tr).exp.const_sub 1).const_mul (g * tr)).div_const cd
  rw [hder.deriv]
  field_simp

/-- For the conductance G = g·exp(−t/tr) and the exponent Lam = g·tr·(1 − exp(−t/tr))/cd, the variance St = 1/cd + (s0 − 1/cd)·exp(−2·Lam) has time derivative −2G·St/cd + 2G/cd², the sum of a damping term and a noise term. -/
theorem variance_satisfies_relaxation_equation_for_exponential_release (g cd t tr s0 Lam St : ℝ) (hg : 0 < g) (hcd : 0 < cd) (ht : 0 < t) (htr : 0 < tr)
    (hs0 : 0 < s0) (eLam : Lam = g * tr * (1 - exp ((-t) / tr)) / cd)
    (eSt : St = 1 / cd + (s0 - 1 / cd) * exp ((-2) * Lam)) :
    deriv (fun t ↦ 1 / cd + (s0 - 1 / cd) * exp ((-2) * (g * tr * (1 - exp ((-t) / tr)) / cd))) t = (-2) * g * exp ((-t) / tr) * St / cd + 2 * g * exp ((-t) / tr) / cd ^ 2 := by
  subst eSt eLam
  have hder : HasDerivAt (fun t ↦ 1 / cd + (s0 - 1 / cd) * exp ((-2) * (g * tr * (1 - exp ((-t) / tr)) / cd))) _ t :=
    (((((((hasDerivAt_id' _).fun_neg.div_const tr).exp.const_sub 1).const_mul (g * tr)).div_const cd).const_mul (-2)).exp.const_mul (s0 - 1 / cd)).const_add (1 / cd)
  rw [hder.deriv]
  field_simp
  ring

/-- The equilibrium correlation coefficient of the two lines, written as (1/(2a) − σ²/4)/(1/(2a) + σ²/4) with differential variance σ² = 2/(a + 2b), equals x/(1 + x) for the coupling ratio x = b/a. -/
theorem line_correlation_in_terms_of_coupling_ratio (a b : ℝ) (ha : 0 < a) (hb : 0 < b) :
    (1 / (2 * a) - 2 / (a + 2 * b) / 4) / (1 / (2 * a) + 2 / (a + 2 * b) / 4) = b / a / (1 + b / a) := by
  field_simp
  ring

end ThermalNoiseOnAnEqualisedBitline
